import Mathlib

/-!
# Inverse sampling of the screened Rutherford scattering angle

An electron scatters elastically off a fixed atom with potential energy proportional to −exp(−distance/a)/distance. Without spin and in first Born approximation, the cross section is dσ/dΩ ∝ 1/(1 − cosθ + 2·eta)², where θ is the polar deflection angle, eta = 1/(2ka)² > 0 the screening parameter, k the wave number and a the screening length. The variable s = (1 − cosθ)/2 = sin²(θ/2) then has, on [0, 1], the probability density w(s) = eta(1 + eta)/(s + eta)² and the cumulative distribution F(s) = (1 + eta)s/(s + eta). These forms are taken as given. The symbol r denotes a random number uniform on (0, 1), from which the angle is drawn by s = G(r) = eta·r/(1 + eta − r), that is, cosθ = 1 − 2G(r). The theorems are algebra and calculus identities for this rule, with positive variables and nonzero denominators.
-/

open Real

namespace InverseSamplingOfTheScreenedRutherford

/-- The cumulative distribution at the sampled value s = G(r) returns the random number: F(G(r)) = r. -/
theorem cumulative_distribution_of_sample_eq_draw (eta r : ℝ) (heta : 0 < eta) (hr : 0 < r) (hne : eta * r / (1 + eta - r) + eta ≠ 0)
    (hne1 : 1 + eta - r ≠ 0) :
    (1 + eta) * (eta * r / (1 + eta - r)) / (eta * r / (1 + eta - r) + eta) = r := by
  grind

/-- The derivative of the sampling function G with respect to r, multiplied by the density w at s = G(r), equals 1. -/
theorem sampling_derivative_mul_density_eq_one (eta r : ℝ) (heta : 0 < eta) (hr : 0 < r) (hne : (eta * r / (1 + eta - r) + eta) ^ 2 ≠ 0)
    (hne1 : 1 + eta - r ≠ 0) :
    deriv (fun r ↦ eta * r / (1 + eta - r)) r * eta * (1 + eta) / (eta * r / (1 + eta - r) + eta) ^ 2 = 1 := by
  have hder : HasDerivAt (fun r ↦ eta * r / (1 + eta - r)) _ r :=
    ((hasDerivAt_id' _).const_mul eta).fun_div ((hasDerivAt_id' _).const_sub (1 + eta)) hne1
  rw [hder.deriv]
  grind

/-- For the sampled angle, cos²(θ/2) = 1 − G(r) equals (1 + eta)(1 − r)/(1 + eta − r). -/
theorem cos_sq_half_angle_of_sample (eta r : ℝ) (heta : 0 < eta) (hr : 0 < r) (hne : 1 + eta - r ≠ 0) :
    1 - eta * r / (1 + eta - r) = (1 + eta) * (1 - r) / (1 + eta - r) := by
  field_simp
  ring

/-- For the sampled angle, tan²(θ/2) = G(r)/(1 − G(r)) equals eta·r/[(1 + eta)(1 − r)]. -/
theorem tan_sq_half_angle_of_sample (eta r : ℝ) (heta : 0 < eta) (hr : 0 < r) (hne : 1 - eta * r / (1 + eta - r) ≠ 0)
    (hne1 : 1 + eta - r ≠ 0) (hne2 : (1 + eta) * (1 - r) ≠ 0) :
    eta * r / (1 + eta - r) / (1 - eta * r / (1 + eta - r)) = eta * r / ((1 + eta) * (1 - r)) := by
  grind

/-- For the sampled angle, sin²θ = 1 − cos²θ equals 4·eta(1 + eta)r(1 − r)/(1 + eta − r)². -/
theorem sin_sq_angle_of_sample (eta r : ℝ) (heta : 0 < eta) (hr : 0 < r) (hne : 1 + eta - r ≠ 0)
    (hne1 : (1 + eta - r) ^ 2 ≠ 0) :
    1 - (1 - 2 * eta * r / (1 + eta - r)) ^ 2 = 4 * eta * (1 + eta) * r * (1 - r) / (1 + eta - r) ^ 2 := by
  field_simp
  ring

/-- At r = 1/2, the draw that belongs to the median deflection, the sampling rule gives cosθ = 1/(1 + 2·eta). -/
theorem cos_median_angle (eta : ℝ) (heta : 0 < eta) (hne : 1 + eta - 1 / 2 ≠ 0) :
    1 - 2 * eta * (1 / 2) / (1 + eta - 1 / 2) = 1 / (1 + 2 * eta) := by
  grind

/-- The complement 1 − F(s), the probability that sin²(θ/2) exceeds s, equals eta(1 − s)/(s + eta). -/
theorem complementary_cumulative_distribution (eta s : ℝ) (heta : 0 < eta) (hs : 0 < s) :
    1 - (1 + eta) * s / (s + eta) = eta * (1 - s) / (s + eta) := by
  field_simp
  ring

/-- The ratio r/(1 + eta − r), which is (1 − cosθ)/(2·eta) for the sampled angle, equals (1 + eta)/(1 + eta − r) − 1. -/
theorem scaled_deflection_partial_fractions (eta r : ℝ) (heta : 0 < eta) (hr : 0 < r) (hne : 1 + eta - r ≠ 0) :
    r / (1 + eta - r) = (1 + eta) / (1 + eta - r) - 1 := by
  field_simp
  ring

end InverseSamplingOfTheScreenedRutherford
